import Mathlib

/-!
# Pore balance and Poisson ratio in a three-spring model of a liquid-filled porous film

A linear, isotropic porous film with liquid-filled pores undergoes small strains: e1 in both in-plane directions and u along the normal. With θ = 2·e1 + u, initial porosity f, and pore volume change q per initial volume, the model's elastic energy per volume is

W = s(θ − q)²/2 + hh(q − fθ)²/2 + 2g(u − e1)²/3.

Here s is the stiffness against volume change of the solid, hh the stiffness against departure of the pores from uniform scaling, and g the shear modulus. The pore balance is ∂W/∂q = p, where p is the liquid pressure change from saturation; qs is the value of q proposed as its solution. The Biot coefficient bs, drained bulk modulus Kd and drained Poisson ratio nus enter through their model expressions, taken as hypotheses.
-/

open Real

namespace PoreBalanceAndPoissonRatioIn

/-- For positive e1, u, p, g, s, hh and f, the derivative of the elastic energy with respect to q equals the liquid pressure change p at qs = bs·(2·e1 + u) + p/(s + hh), where bs = (s + f·hh)/(s + hh). -/
theorem pore_volume_change_satisfies_pore_balance (e1 u p g s hh f bs qs : ℝ) (he1 : 0 < e1) (hu : 0 < u) (hp : 0 < p) (hg : 0 < g)
    (hs : 0 < s) (hhh : 0 < hh) (hf : 0 < f) (ebs : bs = (s + f * hh) / (s + hh))
    (eqs : qs = bs * (2 * e1 + u) + p / (s + hh)) :
    deriv (fun q ↦ s * (2 * e1 + u - q) ^ 2 / 2 + hh * (q - f * (2 * e1 + u)) ^ 2 / 2 + 2 * g * (u - e1) ^ 2 / 3) qs = p := by
  subst eqs ebs
  have hder : HasDerivAt (fun q ↦ s * (2 * e1 + u - q) ^ 2 / 2 + hh * (q - f * (2 * e1 + u)) ^ 2 / 2 + 2 * g * (u - e1) ^ 2 / 3) _ ((s + f * hh) / (s + hh) * (2 * e1 + u) + p / (s + hh)) :=
    ((((((hasDerivAt_id' _).const_sub (2 * e1 + u)).fun_pow 2).const_mul s).div_const 2).fun_add (((((hasDerivAt_id' _).sub_const (f * (2 * e1 + u))).fun_pow 2).const_mul hh).div_const 2)).add_const (2 * g * (u - e1) ^ 2 / 3)
  rw [hder.deriv]
  grind

/-- With Kd = (1 − f)²·s·hh/(s + hh) and nus = (Kd − 2g/3)/(2(Kd + g/3)), the factor (1 − 2·nus)/(1 − nus) equals 2g/(Kd + 4g/3), for positive g, s, hh and f and nonzero denominators. -/
theorem poisson_factor_in_terms_of_bulk_and_shear_moduli (g s hh f Kd nus : ℝ) (hg : 0 < g) (hs : 0 < s) (hhh : 0 < hh) (hf : 0 < f)
    (hne : 2 * (Kd + g / 3) ≠ 0) (hne1 : 1 - nus ≠ 0) (hne2 : Kd + 4 * g / 3 ≠ 0)
    (eKd : Kd = (1 - f) ^ 2 * s * hh / (s + hh))
    (enus : nus = (Kd - 2 * g / 3) / (2 * (Kd + g / 3))) :
    (1 - 2 * nus) / (1 - nus) = 2 * g / (Kd + 4 * g / 3) := by
  subst enus eKd
  grind

end PoreBalanceAndPoissonRatioIn
